import Mathlib

/-!
# Sensitivities of trap fraction and hop rate in a quantum-dot film

Electrons hop at random between nearest neighbours on a simple cubic lattice of quantum dots. A small fraction of the dots, chosen at random, captures an electron permanently at its first visit. A flat contact collects the electrons that reach it, and the collected signal falls exponentially with the distance x of their starting plane, as exp(−Bs·x).

As is the lattice spacing, Bs the decay constant in this exponential (an inverse length), and Ps the probability that an electron hopping on the lattice never returns to its starting dot. Ts is the time constant of the exponential decay of the electron population far from the contact. The trap fraction is fs = As²Bs²/(6Ps) and the total hop rate of an electron is nus = 6/(As²Bs²Ts), both for small As·Bs.
-/

open Real

namespace SensitivitiesOfTrapFractionAndHop

/-- The relative sensitivity of the trap fraction to the lattice spacing, (As/fs)·∂fs/∂As, is 2 at fixed decay constant and escape probability. -/
theorem trap_fraction_relative_sensitivity_to_lattice_spacing (As Bs Ps fs : ℝ) (hAs : 0 < As) (hBs : 0 < Bs) (hPs : 0 < Ps)
    (efs : fs = As ^ 2 * Bs ^ 2 / (6 * Ps)) :
    As * deriv (fun As ↦ As ^ 2 * Bs ^ 2 / (6 * Ps)) As / fs = 2 := by
  subst efs
  have hder : HasDerivAt (fun As ↦ As ^ 2 * Bs ^ 2 / (6 * Ps)) _ As :=
    (((hasDerivAt_id' _).fun_pow 2).mul_const (Bs ^ 2)).div_const (6 * Ps)
  rw [hder.deriv]
  field_simp
  ring

/-- The relative sensitivity of the trap fraction to the decay constant of the signal, (Bs/fs)·∂fs/∂Bs, is 2 at fixed lattice spacing and escape probability. -/
theorem trap_fraction_relative_sensitivity_to_decay_constant (As Bs Ps fs : ℝ) (hAs : 0 < As) (hBs : 0 < Bs) (hPs : 0 < Ps)
    (efs : fs = As ^ 2 * Bs ^ 2 / (6 * Ps)) :
    Bs * deriv (fun Bs ↦ As ^ 2 * Bs ^ 2 / (6 * Ps)) Bs / fs = 2 := by
  subst efs
  have hder : HasDerivAt (fun Bs ↦ As ^ 2 * Bs ^ 2 / (6 * Ps)) _ Bs :=
    (((hasDerivAt_id' _).fun_pow 2).const_mul (As ^ 2)).div_const (6 * Ps)
  rw [hder.deriv]
  field_simp
  ring

/-- The relative sensitivity of the total hop rate to the time constant of the population decay, (Ts/nus)·∂nus/∂Ts, is −1 at fixed lattice spacing and decay constant of the signal. -/
theorem hop_rate_relative_sensitivity_to_time_constant (As Bs Ts nus : ℝ) (hAs : 0 < As) (hBs : 0 < Bs) (hTs : 0 < Ts)
    (enus : nus = 6 / (As ^ 2 * Bs ^ 2 * Ts)) :
    Ts * deriv (fun Ts ↦ 6 / (As ^ 2 * Bs ^ 2 * Ts)) Ts / nus = -1 := by
  subst enus
  have hder : HasDerivAt (fun Ts ↦ 6 / (As ^ 2 * Bs ^ 2 * Ts)) _ Ts :=
    (hasDerivAt_const _ 6).fun_div ((hasDerivAt_id' _).const_mul (As ^ 2 * Bs ^ 2)) (by positivity)
  rw [hder.deriv]
  field_simp
  ring

end SensitivitiesOfTrapFractionAndHop
